import Mathlib

/-!
# Steady mass transport and the reversible voltammogram

The dissolved couple O + n e⁻ ⇌ R is in Nernst equilibrium at an electrode surface. Transport is steady, without migration; D is a diffusion coefficient.

Flat electrode: z is the distance from it, −a·z² the liquid's normal velocity, and g the concentration gradient at z divided by that at the surface.

Hemispherical electrode in liquid at rest: r0 is its radius, r the distance from its centre, cw the bulk and cs the surface concentration.

Voltammogram: mO and mR are mass-transfer coefficients, cO and cR bulk concentrations, and crs is the surface concentration of R. At potential E, x = nF(E − E⁰′)/(RT) with formal potential E⁰′, and isol is the current (positive for reduction) divided by nFA, with area A. The cathodic limiting current is il, the anodic one −k; wave is the current at y = nF(E − E½)/(RT), with half-wave potential E½.
-/

open Real

namespace SteadyMassTransportAndTheReversible

/-- The relative concentration gradient exp(−a·z³/(3D)) satisfies the steady balance between diffusion and convection at a flat electrode. -/
theorem gradient_satisfies_convection_diffusion_balance (z D a g : ℝ) (hz : 0 < z) (hD : 0 < D) (ha : 0 < a)
    (eg : g = exp ((-a) * z ^ 3 / (3 * D))) :
    D * deriv (fun z ↦ exp ((-a) * z ^ 3 / (3 * D))) z = (-a) * z ^ 2 * g := by
  subst eg
  have hder : HasDerivAt (fun z ↦ exp ((-a) * z ^ 3 / (3 * D))) _ z :=
    ((((hasDerivAt_id' _).fun_pow 3).const_mul (-a)).div_const (3 * D)).exp
  rw [hder.deriv]
  field_simp
  ring

/-- For the concentration profile cw − (cw − cs)·r0/r, the diffusion coefficient times the gradient at the hemisphere's surface is D·(cw − cs)/r0. -/
theorem diffusive_flux_at_hemisphere_surface (D r0 cw cs : ℝ) (hD : 0 < D) (hr0 : 0 < r0) (hcw : 0 < cw) (hcs : 0 < cs) :
    D * deriv (fun r ↦ cw - (cw - cs) * r0 / r) r0 = D * (cw - cs) / r0 := by
  have hder : HasDerivAt (fun r ↦ cw - (cw - cs) * r0 / r) _ r0 :=
    ((hasDerivAt_const _ ((cw - cs) * r0)).fun_div (hasDerivAt_id' _) (by positivity)).const_sub cw
  rw [hder.deriv]
  field_simp
  ring

/-- The current, divided by nFA, is (mO·cO − θ·mR·cR)/(1 + θ) with θ = exp(x)·mO/mR. Here mO·cO and −mR·cR are the cathodic and anodic limiting currents, also divided by nFA. -/
theorem current_from_limiting_currents (mO mR cO cR x crs isol : ℝ) (hmO : 0 < mO) (hmR : 0 < mR) (hcO : 0 < cO) (hcR : 0 < cR)
    (ecrs : crs = (mO * cO + mR * cR) / (mR + mO * exp x))
    (eisol : isol = mO * (cO - exp x * crs)) :
    isol = (mO * cO - mR * cR * exp x * mO / mR) / (1 + exp x * mO / mR) := by
  subst eisol ecrs
  field_simp
  ring

/-- The currents at two potentials equally far above and below the half-wave potential add up to il − k, the sum of the two limiting currents. -/
theorem currents_at_opposite_potentials_add_to_sum_of_limits (k il y wave : ℝ) (hk : 0 < k) (hil : 0 < il)
    (ewave : wave = (il - k * exp y) / (1 + exp y)) :
    wave + (il - k * exp (-y)) / (1 + exp (-y)) = il - k := by
  subst ewave
  simp only [Real.exp_add, Real.exp_sub, Real.exp_neg]
  field_simp
  ring

/-- At the half-wave potential, the derivative of the current with respect to the dimensionless potential y is minus one quarter of the difference between the cathodic and anodic limiting currents. -/
theorem slope_at_half_wave_potential (k il : ℝ) (hk : 0 < k) (hil : 0 < il) :
    deriv (fun y ↦ (il - k * exp y) / (1 + exp y)) 0 = (-(il + k)) / 4 := by
  have hder : HasDerivAt (fun y ↦ (il - k * exp y) / (1 + exp y)) _ 0 :=
    (((hasDerivAt_id' _).exp.const_mul k).const_sub il).fun_div ((hasDerivAt_id' _).exp.const_add 1) (by positivity)
  rw [hder.deriv]
  simp
  ring

end SteadyMassTransportAndTheReversible
